import Mathlib

/-!
# Contact resistance and gap-offset bias in a transfer-length measurement

Silver contacts of length L along the current cover the full width w of a silicon emitter strip. Each contact is at one potential, the contact resistivity ρ is uniform, and the emitter sheet resistance Rsq is the same under and between contacts. The transfer length is l = √(ρ/Rsq), so ρ = Rsq·l².

At distance x from the contact edge facing the gap, the emitter potential V relative to the silver is proportional to cosh((L − x)/l), since no current passes the far edge. The emitter current is I = −(w/Rsq)·dV/dx.

Every real gap exceeds its design value by the same offset g. For long contacts (L ≫ l), a linear fit of resistance against design gap returns the apparent transfer length l + g/2. The potential profile and this apparent length are taken as given; L, l, w, Rsq and g are positive.
-/

open Real

namespace ContactResistanceAndGapOffsetBias

/-- For the potential V(x) = cosh((L − x)/l) with nonzero slope at x = 0, the contact resistance V(0)/I(0) = −(Rsq/w)·V(0)/V′(0) equals Rsq·l/(w·tanh(L/l)). -/
theorem contact_resistance_of_cosh_profile (L l w Rsq : ℝ) (hL : 0 < L) (hl : 0 < l) (hw : 0 < w) (hRsq : 0 < Rsq)
    (hne : deriv (fun x ↦ cosh ((L - x) / l)) 0 ≠ 0) :
    (-(Rsq / w)) * cosh (L / l) / deriv (fun x ↦ cosh ((L - x) / l)) 0 = Rsq * l / (w * tanh (L / l)) := by
  have hder : HasDerivAt (fun x ↦ cosh ((L - x) / l)) _ 0 :=
    (((hasDerivAt_id' _).const_sub L).div_const l).cosh
  rw [hder.deriv]
  simp only [Real.sinh_eq, Real.cosh_eq, Real.tanh_eq_sinh_div_cosh]
  field_simp
  ring

/-- The apparent contact resistivity Rsq·(l + g/2)² exceeds the true value Rsq·l² by Rsq·(l·g + g²/4). -/
theorem apparent_minus_true_contact_resistivity (l Rsq g : ℝ) (hl : 0 < l) (hRsq : 0 < Rsq) (hg : 0 < g) :
    Rsq * (l + g / 2) ^ 2 - Rsq * l ^ 2 = Rsq * (l * g + g ^ 2 / 4) := by
  ring

end ContactResistanceAndGapOffsetBias
